import Mathlib

/-!
# Dose scatter of a SrRuO₃/SrTiO₃ superlattice from its satellite widths

Each period of a superlattice consists of a SrRuO₃ layer of fixed thickness t and a SrTiO₃ spacer whose thickness is proportional to the dose. The periods have mean Ls and independent Gaussian errors of mean zero and standard deviation s, which accumulate through the stack. For kinematic diffraction from a common lattice, a thick film and weak disorder, the satellite of order m has full width at half maximum b + Bs·m² in wavevector. Here b comes from resolution and finite thickness, and Bs = 4π²s²/Ls³. Hence s = √(Bs·Ls³)/(2π), and the relative scatter of the spacer dose is s/(Ls − t). In the Gaussian log-likelihood, y is one thickness error and v stands for the standard deviation s. The theorems are calculus steps in estimating the error of s.
-/

open Real

namespace DoseScatterOfASrruoSrtio

/-- For positive Bs and Ls, with the slope Bs held fixed, Ls times the derivative of ln s with respect to Ls equals 3/2, where s = √(Bs·Ls³)/(2π). -/
theorem log_sensitivity_of_period_scatter_to_mean_period (Bs Ls : ℝ) (hBs : 0 < Bs) (hLs : 0 < Ls) :
    Ls * deriv (fun Ls ↦ log (√(Bs * Ls ^ 3) / (2 * π))) Ls = 3 / 2 := by
  have hder : HasDerivAt (fun Ls ↦ log (√(Bs * Ls ^ 3) / (2 * π))) _ Ls :=
    (((((hasDerivAt_id' _).fun_pow 3).const_mul Bs).sqrt (by positivity)).div_const (2 * π)).log (by positivity)
  rw [hder.deriv]
  field_simp
  rw [Real.sq_sqrt (by positivity)]
  ring

/-- For the particular layer thickness t = 1/10 in the unit of Ls, the quantity √(Bs·Ls³)/(Ls − 1/10) is 2π times the relative dose scatter. For positive Bs and Ls with Ls ≠ 1/10, Ls times its derivative with respect to Ls at fixed Bs, divided by the quantity itself, equals 3/2 − Ls/(Ls − 1/10). -/
theorem log_sensitivity_of_relative_dose_scatter_at_layer_thickness_one_tenth (Bs Ls : ℝ) (hBs : 0 < Bs) (hLs : 0 < Ls) (hne : √(Bs * Ls ^ 3) / (Ls - 1 / 10) ≠ 0)
    (hne1 : Ls - 1 / 10 ≠ 0) :
    Ls * deriv (fun Ls ↦ √(Bs * Ls ^ 3) / (Ls - 1 / 10)) Ls / (√(Bs * Ls ^ 3) / (Ls - 1 / 10)) = 3 / 2 - Ls / (Ls - 1 / 10) := by
  have hder : HasDerivAt (fun Ls ↦ √(Bs * Ls ^ 3) / (Ls - 1 / 10)) _ Ls :=
    ((((hasDerivAt_id' _).fun_pow 3).const_mul Bs).sqrt (by positivity)).fun_div ((hasDerivAt_id' _).sub_const (1 / 10)) hne1
  rw [hder.deriv]
  grind

/-- For v > 0, the log-likelihood of one Gaussian thickness error y, which is −ln v − y²/(2v²) up to a constant, has derivative (y² − v²)/v³ with respect to the standard deviation v. -/
theorem gaussian_log_likelihood_derivative_in_standard_deviation (y v : ℝ) (hv : 0 < v) :
    deriv (fun v ↦ (-log v) - y ^ 2 / (2 * v ^ 2)) v = (y ^ 2 - v ^ 2) / v ^ 3 := by
  have hder : HasDerivAt (fun v ↦ (-log v) - y ^ 2 / (2 * v ^ 2)) _ v :=
    ((hasDerivAt_id' _).log (by positivity)).fun_neg.fun_sub ((hasDerivAt_const _ (y ^ 2)).fun_div (((hasDerivAt_id' _).fun_pow 2).const_mul 2) (by positivity))
  rw [hder.deriv]
  field_simp
  ring

end DoseScatterOfASrruoSrtio
